import Mathlib

/-!
# Junction voltage slopes and ballast threshold of two thermally coupled emitter fingers

Two identical transistor emitter fingers in parallel heat themselves and each other. Each carries the collector current J = Apre·exp((v − Vg)/(kq·T)), where v is the junction voltage, T the finger temperature, kq the Boltzmann constant divided by the elementary charge, and Apre and Vg are constants. Base current is neglected.

At equal sharing, both fingers have the temperature Tm. T0 is the heat sink temperature, Vce the collector-emitter voltage including the ballast drop, Rs the thermal resistance for heating by a finger's own power, and Rm that for heating by the other finger's power. ph is the fall of junction voltage per kelvin at fixed current, −∂v/∂T.

With the total current held constant, small deviations from equal sharing decay exponentially exactly when the ballast resistance in each emitter exceeds ph·Vce·(Rs − Rm) − kq·Tm/J. This stability criterion is taken as known here.
-/

open Real

namespace JunctionVoltageSlopesAndBallastThreshold

/-- The derivative of the junction voltage with respect to the collector current at fixed temperature is kq·T/J. -/
theorem junction_differential_resistance (kq T J Apre Vg : ℝ) (hkq : 0 < kq) (hT : 0 < T) (hJ : 0 < J) (hApre : 0 < Apre)
    (hVg : 0 < Vg) :
    deriv (fun J ↦ Vg - kq * T * log (Apre / J)) J = kq * T / J := by
  have hder : HasDerivAt (fun J ↦ Vg - kq * T * log (Apre / J)) _ J :=
    ((((hasDerivAt_const _ Apre).fun_div (hasDerivAt_id' _) (by positivity)).log (by positivity)).const_mul (kq * T)).const_sub Vg
  rw [hder.deriv]
  field_simp
  ring

/-- At fixed current, the junction voltage falls with temperature at the rate (Vg − v)/T. -/
theorem junction_voltage_fall_per_kelvin (kq T J Apre Vg v : ℝ) (hkq : 0 < kq) (hT : 0 < T) (hJ : 0 < J) (hApre : 0 < Apre)
    (hVg : 0 < Vg) (ev : v = Vg - kq * T * log (Apre / J)) :
    -deriv (fun T ↦ Vg - kq * T * log (Apre / J)) T = (Vg - v) / T := by
  subst ev
  have hder : HasDerivAt (fun T ↦ Vg - kq * T * log (Apre / J)) _ T :=
    (((hasDerivAt_id' _).const_mul kq).mul_const (log (Apre / J))).const_sub Vg
  rw [hder.deriv]
  field_simp
  ring

/-- The threshold value of the ballast resistance, given by the finger temperature at equal sharing, is rewritten in terms of the sink temperature. The self-heating and mutual heating then appear in the coefficients of the two thermal resistances. -/
theorem ballast_threshold_in_terms_of_sink_temperature (kq J Apre T0 Vce Rs Rm Tm ph : ℝ) (hkq : 0 < kq) (hJ : 0 < J) (hApre : 0 < Apre)
    (hT0 : 0 < T0) (hVce : 0 < Vce) (hRs : 0 < Rs) (hRm : 0 < Rm)
    (eTm : Tm = T0 + Vce * J * (Rs + Rm)) (eph : ph = kq * log (Apre / J)) :
    ph * Vce * (Rs - Rm) - kq * Tm / J = Vce * ((ph - kq) * Rs - (ph + kq) * Rm) - kq * T0 / J := by
  subst eph eTm
  field_simp
  ring

end JunctionVoltageSlopesAndBallastThreshold
